# With many equal-ratio stages of fixed reduced efficiency $0<r<1$, a thermoelectric cascade approaches the efficiency $1-(T_c/T_h)^r$

## Stages, heat flow and reduced efficiency

A thermoelectric stage takes in heat at its hot side, turns part of it into electrical work and rejects the rest at its cold side. In a cascade, the rejected heat feeds the next, colder stage. The stages are numbered $k=0,1,\dots,N-1$, and stage $k$ works between the absolute temperatures $T_k$ and $T_{k+1}$. The heat entering it is $Q_k$, with $Q_0=Q>0$.

The reduced efficiency $r$ is the ratio of a stage's efficiency to the Carnot efficiency between the same two temperatures. The work of stage $k$ and the heat it passes on are therefore

$$W_k=r\left(1-\frac{T_{k+1}}{T_k}\right)Q_k,\qquad Q_{k+1}=Q_k-W_k .$$

The efficiency of the cascade is the total work divided by the heat supplied at the top, $\eta_N=\sum_{k=0}^{N-1}W_k/Q$.

The outer temperatures are $T_h>T_c>0$, and $q=T_c/T_h$. How much is gained by dividing this span among many stages?

The calculation postulates one value of $r$, with $0<r<1$, for all stages. Physically, this number stands for the irreversible losses in a stage, Joule heating and heat conduction, which keep it below the Carnot limit. It also assumes that all rejected heat reaches the next stage.

## Efficiency of an equal-ratio cascade

Since $W_k=Q_k-Q_{k+1}$, the total work telescopes to $Q-Q_N$. Each stage multiplies the heat by $1-r(1-T_{k+1}/T_k)$, so

$$\eta_N=1-\prod_{k=0}^{N-1}\left[1-r\left(1-\frac{T_{k+1}}{T_k}\right)\right].$$

For equal temperature ratios, take $T_k=T_h\,q^{k/N}$. This starts at $T_h$, ends at $T_c$, and has $T_{k+1}/T_k=q^{1/N}$ throughout. Hence

$$\eta_N=1-\left[1-r\left(1-q^{1/N}\right)\right]^N .$$

For $N=1$ this is the single-stage value $r(1-q)$.

## An upper bound for every descending ladder

For $0<x<1$, let $f(x)=1-r(1-x)-x^r$. Then $f(1)=0$ and $f'(x)=r(1-x^{r-1})<0$, because $r-1<0$. So $f(x)>0$, which gives the strict Bernoulli inequality

$$x^r<1-r(1-x),\qquad\text{or}\qquad r(1-x)<1-x^r .$$

With $x=q$, the single-stage efficiency lies strictly below $1-q^r$. With $x=T_{k+1}/T_k$ in each stage, the product of the powers $x^r$ telescopes to $(T_N/T_0)^r$. Every cascade with $N\ge1$ and strictly falling positive temperatures therefore satisfies

$$\eta_N<1-\left(\frac{T_N}{T_0}\right)^r,$$

whether or not its ratios are equal.

Splitting one stage in two can be computed directly. Let $x=T_1/T_0$ and $y=T_2/T_1$. Since $(1-x)+(1-y)=(1-xy)+(1-x)(1-y)$,

$$\eta_2-r(1-xy)=r(1-r)(1-x)(1-y)>0 .$$

Any intermediate temperature thus gives a gain. At $r=1$ the gain vanishes.

## A lower bound and the limit

For the lower bound, let $y=q^{1/N}$. The inequality $\ln(1/y)\le 1/y-1$, multiplied by $y$, gives $y-1\le y\ln y$. Therefore

$$0\le 1-r(1-y)\le 1+r\,y\ln y\le e^{r y\ln y}.$$

Raising this to the power $N$ and using $N\ln y=\ln q$ gives

$$\left[1-r(1-y)\right]^N\le q^{ry},\qquad\text{so}\qquad \eta_N\ge 1-q^{\,r q^{1/N}} .$$

As $N\to\infty$, $q^{1/N}\to1$ and the lower bound tends to $1-q^r$. The upper bound already has this value, so $\eta_N\to1-q^r$.

## Two stages between 1200 K and 300 K

Take $r=1/2$ and $q=1/4$. A single stage has efficiency $\tfrac12\cdot\tfrac34=0.375$.

Two equal-ratio stages meet at 600 K, and each converts one quarter of the heat it receives. From 100 J, the first delivers 25 J and passes on 75 J; the second delivers 18.75 J. The efficiency is 0.4375. The gain of 0.0625 agrees with $r(1-r)(1-x)(1-y)=\tfrac14\cdot\tfrac12\cdot\tfrac12$. The limit for many stages is $1-(1/4)^{1/2}=0.5$.

## From transport coefficients to a device efficiency

A semiclassical transport calculation based on a computed band structure and a model of carrier scattering supplies the Seebeck coefficient $S$ and the electrical conductivity $\sigma$. Together with the total thermal conductivity $\kappa$, they give $zT=S^2\sigma T/\kappa$ on a temperature grid. A thin slice of material run at its optimum current has the reduced efficiency

$$\frac{\sqrt{1+zT}-1}{\sqrt{1+zT}+1}.$$

The device estimate starts with unit heat at the hot end, multiplies it by one factor $1-r_k(1-T_{k+1}/T_k)$ per slice, where $r_k$ is the reduced efficiency of slice $k$, and subtracts the result from one. The slices of a single thermoelectric element carry the same current, so in general they cannot all run at their optimum; if the optimum values are used for $r_k$ anyway, the fine-grid limit of the estimate is an upper bound on the efficiency of the element. On a coarse grid the estimate can lie below the true efficiency. The formula $1-q^r$ is the fine-grid value of this estimate for the restricted case in which $zT$ is the same at all temperatures and every slice runs at its own optimum. For $zT=3$, for example, $r=1/3$; the value $r=1/2$ of the two-stage example, chosen for simple numbers, would need $zT=8$. The theorems below start from a given $r$ and say nothing about its origin in $S$, $\sigma$ and $\kappa$.

## The theorem in Lean

In the code, `T : ℕ → ℝ` is the whole list of temperatures, `Q` is the heat input $Q_0$, and `heat r Q T k` is $Q_k$. The definitions `stageWork` and `efficiency` are $W_k$ and $\eta_N$, and `ladder Th Tc N k` is $T_h q^{k/N}$. All quantities are real numbers, with temperatures on an absolute scale.

The main theorem, `cascade_efficiency`, assumes $0<r<1$, $Q>0$ and $0<T_c<T_h$. It states three things:

- the closed form for $\eta_N$ holds for every natural number $N$;
- $\eta_N$ converges to $1-q^r$, written with `Tendsto`, `atTop` and `𝓝`;
- the single-stage value $r(1-q)$ is strictly smaller than this limit.

The closed form includes $N=0$, where Lean sets $1/0=0$ and both sides vanish; a physical cascade has $N\ge1$.

A real cascade can depart from this model in both of its assumptions: some heat may be lost between stages, and $r$ need not be constant. The efficiency of an actual stage, as a fraction of Carnot, generally changes with its mean temperature and its temperature span, so it would also change as $N$ grows.

```lean
import Mathlib

open Filter Topology Real

namespace ThermoelectricCascade

noncomputable section

/-- Heat entering stage `k` of a cascade with temperatures `T 0, T 1, …` (all nonzero), reduced
efficiency `r` and heat input `Q`: each stage passes on what it does not convert into work. -/
def heat (r Q : ℝ) (T : ℕ → ℝ) : ℕ → ℝ
  | 0 => Q
  | k + 1 => heat r Q T k - r * (1 - T (k + 1) / T k) * heat r Q T k

/-- Work delivered by stage `k`: the fraction `r` of the Carnot efficiency between `T k` and
`T (k + 1)`, times the heat entering the stage (temperatures nonzero). -/
def stageWork (r Q : ℝ) (T : ℕ → ℝ) (k : ℕ) : ℝ :=
  r * (1 - T (k + 1) / T k) * heat r Q T k

/-- Efficiency of the first `N` stages: total work divided by the heat input `Q`, for `Q ≠ 0`
and nonzero temperatures. -/
def efficiency (r Q : ℝ) (T : ℕ → ℝ) (N : ℕ) : ℝ :=
  (∑ k ∈ Finset.range N, stageWork r Q T k) / Q

/-- Temperatures of an `N`-stage cascade from `Th` towards `Tc` with equal ratios between
neighbours, for `N ≥ 1` and positive `Th`, `Tc`. -/
def ladder (Th Tc : ℝ) (N k : ℕ) : ℝ := Th * (Tc / Th) ^ ((k : ℝ) / N)

/-- Energy balance: the total work is the heat input minus the heat leaving the last stage. -/
theorem energy_balance (r Q : ℝ) (T : ℕ → ℝ) (N : ℕ) :
    ∑ k ∈ Finset.range N, stageWork r Q T k = Q - heat r Q T N := by
  induction N with
  | zero => simp [heat]
  | succ n ih =>
    rw [Finset.sum_range_succ, ih]
    simp only [stageWork, heat]
    ring

/-- For nonzero heat input, the unconverted fractions of the stages multiply to the unconverted
fraction of the cascade. -/
theorem efficiency_eq_prod {r Q : ℝ} (hQ : Q ≠ 0) (T : ℕ → ℝ) (N : ℕ) :
    efficiency r Q T N =
      1 - ∏ k ∈ Finset.range N, (1 - r * (1 - T (k + 1) / T k)) := by
  have hheat : heat r Q T N =
      Q * ∏ k ∈ Finset.range N, (1 - r * (1 - T (k + 1) / T k)) := by
    induction N with
    | zero => simp [heat]
    | succ n ih =>
      rw [Finset.prod_range_succ]
      simp only [heat]
      rw [ih]
      ring
  rw [efficiency, energy_balance, hheat, div_eq_iff hQ]
  ring

/-- The equal-ratio ladder with at least one stage starts at `Th` and ends at `Tc`, for
`Th ≠ 0`. -/
theorem ladder_ends {Th Tc : ℝ} (hTh : Th ≠ 0) {N : ℕ} (hN : N ≠ 0) :
    ladder Th Tc N 0 = Th ∧ ladder Th Tc N N = Tc := by
  constructor
  · simp [ladder]
  · rw [ladder, div_self (Nat.cast_ne_zero.mpr hN), Real.rpow_one]
    field_simp

/-- For `r` and the temperature ratio `q` strictly between 0 and 1, the single-stage efficiency
`r (1 - q)` is strictly below `1 - q ^ r`. -/
theorem single_stage_lt {r q : ℝ} (hr0 : 0 < r) (hr1 : r < 1) (hq0 : 0 < q) (hq1 : q < 1) :
    r * (1 - q) < 1 - q ^ r := by
  -- strict Bernoulli inequality for an exponent below one
  have h := rpow_one_add_lt_one_add_mul_self (s := q - 1) (by linarith)
    (by linarith : q - 1 < 0).ne hr0 hr1
  rw [add_sub_cancel] at h
  linarith

/-- Splitting a stage at any intermediate temperature strictly raises the efficiency, for positive
temperatures, positive heat input and one reduced efficiency strictly between 0 and 1. -/
theorem splitting_gain {r Q : ℝ} (hr0 : 0 < r) (hr1 : r < 1) (hQ : 0 < Q) {T : ℕ → ℝ}
    (h2 : 0 < T 2) (h21 : T 2 < T 1) (h10 : T 1 < T 0) :
    r * (1 - T 2 / T 0) < efficiency r Q T 2 := by
  have h1 : 0 < T 1 := h2.trans h21
  have h0 : 0 < T 0 := h1.trans h10
  have hx : T 1 / T 0 < 1 := (div_lt_one h0).mpr h10
  have hy : T 2 / T 1 < 1 := (div_lt_one h1).mpr h21
  have hxy : T 2 / T 0 = T 1 / T 0 * (T 2 / T 1) := by field_simp
  have he : efficiency r Q T 2 =
      1 - (1 - r * (1 - T 1 / T 0)) * (1 - r * (1 - T 2 / T 1)) := by
    rw [efficiency_eq_prod hQ.ne']
    simp [Finset.prod_range_succ]
  rw [he, hxy]
  -- the gain is r (1 - r) times the product of the two Carnot efficiencies
  nlinarith [mul_pos (mul_pos hr0 (sub_pos.mpr hr1))
    (mul_pos (sub_pos.mpr hx) (sub_pos.mpr hy))]

/-- Any cascade of `N ≥ 1` stages with positive, strictly falling temperatures, positive heat
input and `0 < r < 1` has efficiency strictly below `1 - (T N / T 0) ^ r`. -/
theorem efficiency_lt {r Q : ℝ} (hr0 : 0 < r) (hr1 : r < 1) (hQ : 0 < Q) {T : ℕ → ℝ}
    {N : ℕ} (hN : 0 < N) (hpos : ∀ k ≤ N, 0 < T k) (hdec : ∀ k < N, T (k + 1) < T k) :
    efficiency r Q T N < 1 - (T N / T 0) ^ r := by
  -- the temperature ratios telescope
  have tel : ∀ n ≤ N, ∏ k ∈ Finset.range n, (T (k + 1) / T k) ^ r = (T n / T 0) ^ r := by
    intro n
    induction n with
    | zero =>
      intro _
      simp [div_self (hpos 0 (Nat.zero_le N)).ne']
    | succ n ih =>
      intro hn
      have h0 := hpos 0 (Nat.zero_le N)
      have h1 := hpos n (by omega)
      have h2 := hpos (n + 1) hn
      rw [Finset.prod_range_succ, ih (by omega),
        ← Real.mul_rpow (by positivity) (by positivity)]
      congr 1
      field_simp
  have key : ∏ k ∈ Finset.range N, (T (k + 1) / T k) ^ r <
      ∏ k ∈ Finset.range N, (1 - r * (1 - T (k + 1) / T k)) := by
    apply Finset.prod_lt_prod_of_nonempty
    · intro k hk
      have hk' := Finset.mem_range.mp hk
      exact Real.rpow_pos_of_pos (div_pos (hpos (k + 1) hk') (hpos k hk'.le)) r
    · intro k hk
      have hk' := Finset.mem_range.mp hk
      have h := single_stage_lt hr0 hr1 (div_pos (hpos (k + 1) hk') (hpos k hk'.le))
        ((div_lt_one (hpos k hk'.le)).mpr (hdec k hk'))
      linarith
    · exact Finset.nonempty_range_iff.mpr hN.ne'
  rw [efficiency_eq_prod hQ.ne', ← tel N le_rfl]
  linarith

/-- Lower bound on the equal-ratio efficiency at a finite number `N ≥ 1` of stages, for `q > 0`
and `0 ≤ r ≤ 1`. -/
theorem finite_cascade_bound {q r : ℝ} {N : ℕ} (hq : 0 < q) (hr0 : 0 ≤ r) (hr1 : r ≤ 1)
    (hN : N ≠ 0) :
    1 - q ^ (r * q ^ (1 / (N : ℝ))) ≤ 1 - (1 - r * (1 - q ^ (1 / (N : ℝ)))) ^ N := by
  have hN' : (N : ℝ) ≠ 0 := Nat.cast_ne_zero.mpr hN
  obtain ⟨y, hy⟩ : ∃ y, y = q ^ (1 / (N : ℝ)) := ⟨_, rfl⟩
  rw [← hy]
  have hy0 : 0 < y := hy ▸ Real.rpow_pos_of_pos hq _
  have hlog : (N : ℝ) * Real.log y = Real.log q := by
    rw [hy, Real.log_rpow hq]
    field_simp
  -- y - 1 ≤ y log y, from log (1/y) ≤ 1/y - 1
  have h1 : y - 1 ≤ y * Real.log y := by
    have h := Real.log_le_sub_one_of_pos (inv_pos.mpr hy0)
    rw [Real.log_inv] at h
    have h2 := mul_le_mul_of_nonneg_left h hy0.le
    have h3 : y * (y⁻¹ - 1) = 1 - y := by
      rw [mul_sub, mul_inv_cancel₀ hy0.ne', mul_one]
    rw [h3] at h2
    linarith
  have h4 : 1 - r * (1 - y) ≤ Real.exp (r * (y * Real.log y)) := by
    have h5 := Real.add_one_le_exp (r * (y * Real.log y))
    have h6 := mul_le_mul_of_nonneg_left h1 hr0
    linarith
  have h7 : 0 ≤ 1 - r * (1 - y) := by nlinarith [mul_nonneg hr0 hy0.le]
  have h8 : (1 - r * (1 - y)) ^ N ≤ q ^ (r * y) := by
    calc (1 - r * (1 - y)) ^ N ≤ Real.exp (r * (y * Real.log y)) ^ N :=
          pow_le_pow_left₀ h7 h4 N
      _ = Real.exp (N * (r * (y * Real.log y))) := (Real.exp_nat_mul _ _).symm
      _ = q ^ (r * y) := by
          rw [Real.rpow_def_of_pos hq, ← hlog]
          congr 1
          ring
  linarith

/-- Equal-ratio cascade with `0 < r < 1`, `0 < Tc < Th` and positive heat input: its efficiency
in closed form, its limit for infinitely many stages, and the strict gain of that limit over a
single stage. -/
theorem cascade_efficiency {r Q Th Tc : ℝ} (hr0 : 0 < r) (hr1 : r < 1) (hQ : 0 < Q)
    (hTc : 0 < Tc) (hT : Tc < Th) :
    (∀ N : ℕ, efficiency r Q (ladder Th Tc N) N =
      1 - (1 - r * (1 - (Tc / Th) ^ (1 / (N : ℝ)))) ^ N) ∧
    Tendsto (fun N : ℕ => efficiency r Q (ladder Th Tc N) N) atTop
      (𝓝 (1 - (Tc / Th) ^ r)) ∧
    r * (1 - Tc / Th) < 1 - (Tc / Th) ^ r := by
  have hTh : 0 < Th := hTc.trans hT
  have hq : 0 < Tc / Th := div_pos hTc hTh
  have hq1 : Tc / Th < 1 := (div_lt_one hTh).mpr hT
  have closed : ∀ N : ℕ, efficiency r Q (ladder Th Tc N) N =
      1 - (1 - r * (1 - (Tc / Th) ^ (1 / (N : ℝ)))) ^ N := by
    intro N
    have h : ∀ k, ladder Th Tc N (k + 1) / ladder Th Tc N k =
        (Tc / Th) ^ (1 / (N : ℝ)) := by
      intro k
      have hp := Real.rpow_pos_of_pos hq ((k : ℝ) / N)
      unfold ladder
      rw [div_eq_iff (mul_pos hTh hp).ne', Nat.cast_add, Nat.cast_one, add_div,
        Real.rpow_add hq]
      ring
    rw [efficiency_eq_prod hQ.ne']
    simp only [h, Finset.prod_const, Finset.card_range]
  refine ⟨closed, ?_, single_stage_lt hr0 hr1 hq hq1⟩
  simp only [closed]
  generalize Tc / Th = q at hq hq1 ⊢
  -- the lower bound converges to the claimed limit
  have hc : Continuous (fun x : ℝ => 1 - q ^ (r * q ^ x)) :=
    continuous_const.sub ((Real.continuous_const_rpow hq.ne').comp
      (continuous_const.mul (Real.continuous_const_rpow hq.ne')))
  have hlow : Tendsto (fun N : ℕ => 1 - q ^ (r * q ^ (1 / (N : ℝ)))) atTop
      (𝓝 (1 - q ^ r)) := by
    have h := (hc.tendsto 0).comp (tendsto_one_div_atTop_nhds_zero_nat (𝕜 := ℝ))
    simpa [Function.comp_def] using h
  refine tendsto_of_tendsto_of_tendsto_of_le_of_le' hlow tendsto_const_nhds ?_ ?_
  · filter_upwards [eventually_ne_atTop 0] with N hN
    exact finite_cascade_bound hq hr0.le hr1.le hN
  · filter_upwards [eventually_ne_atTop 0] with N hN
    have hN' : (0 : ℝ) < N := Nat.cast_pos.mpr (Nat.pos_of_ne_zero hN)
    have hy0 := Real.rpow_pos_of_pos hq (1 / (N : ℝ))
    have hy1 := Real.rpow_lt_one hq.le hq1 (one_div_pos.mpr hN')
    have hs := single_stage_lt hr0 hr1 hy0 hy1
    -- N equal stage bounds multiply to q ^ r
    have hpow : ((q ^ (1 / (N : ℝ))) ^ r) ^ N = q ^ r := by
      rw [← Real.rpow_natCast, ← Real.rpow_mul hy0.le, ← Real.rpow_mul hq.le]
      congr 1
      field_simp
    have h := pow_le_pow_left₀ (Real.rpow_pos_of_pos hy0 r).le
      (by linarith : (q ^ (1 / (N : ℝ))) ^ r ≤ 1 - r * (1 - q ^ (1 / (N : ℝ)))) N
    rw [hpow] at h
    linarith

end

end ThermoelectricCascade
```

```lean
#print axioms ThermoelectricCascade.ladder_ends
-- 'ThermoelectricCascade.ladder_ends' depends on axioms: [propext, Classical.choice, Quot.sound]
#print axioms ThermoelectricCascade.splitting_gain
-- 'ThermoelectricCascade.splitting_gain' depends on axioms: [propext, Classical.choice, Quot.sound]
#print axioms ThermoelectricCascade.efficiency_lt
-- 'ThermoelectricCascade.efficiency_lt' depends on axioms: [propext, Classical.choice, Quot.sound]
#print axioms ThermoelectricCascade.cascade_efficiency
-- 'ThermoelectricCascade.cascade_efficiency' depends on axioms: [propext, Classical.choice, Quot.sound]
```

## From the energy balance to the closed form

`energy_balance` proves $\sum_k W_k=Q-Q_N$ by induction on the number of stages. `efficiency_eq_prod` uses a second induction to write $Q_N$ as $Q$ times the product of stage factors, and then divides by $Q$. The product formula is thus derived from the definitions of heat and work.

`ladder_ends` confirms that the equal-ratio ladder runs from $T_h$ to $T_c$ when $N\ge1$. Inside the main theorem, `closed` shows that neighbouring temperatures have the ratio $q^{1/N}$, so the product becomes an $N$th power.

## The inequalities and the squeeze

`single_stage_lt` takes the strict Bernoulli inequality from Mathlib, with $s=q-1$, in place of the derivative argument above. `splitting_gain` writes out the two-stage product and gives `nlinarith` the positive quantity $r(1-r)(1-x)(1-y)$, which is exactly the gain.

`efficiency_lt` has two parts. The statement `tel` telescopes the powers of the temperature ratios, and `key` multiplies the strict stage inequalities. The Mathlib lemma used to multiply them asks for positive factors and at least one stage, which the hypotheses on `T` and `N` supply.

`finite_cascade_bound` follows the logarithm argument: `h1` is $y-1\le y\ln y$, `h4` is the exponential bound, and `h7` is the non-negativity needed before taking the $N$th power in `h8`. It holds for all $q>0$ and $0\le r\le1$, a wider range than the cascade needs.

For the limit, `hlow` obtains the convergence of the lower bound from the continuity of $x\mapsto1-q^{\,rq^x}$ at $x=0$. The upper bound is obtained again from `single_stage_lt`, applied to the common ratio $q^{1/N}$; `hpow` shows that $N$ such factors multiply to $q^r$. Both bounds are used for $N\ne0$, which is enough for a limit at infinity, and the squeeze theorem completes the proof.
